import Mathlib

/-!
# Friction and momentum recovery in a laminar dividing manifold

Gas of constant density rhos and viscosity mus flows steadily and laminarly into a slender tube (inner diameter Ds, length Ls) closed at the far end. Wall outlets uniformly withdraw volume qs per unit time and length, so the mean velocity at distance x from the inlet is v = vs(1 − x/Ls), vs being its inlet value. With a parabolic velocity profile, momentum balance gives the pressure gradient dp/dx = −ks·rhos·d(v²)/dx − 32·mus·v/Ds². The recovery coefficient is ks = 4/3 − γ/2, where withdrawn gas carries axial velocity γv. Integration gives the closed-end minus inlet pressure, Δp = ks·rhos·vs² − 16·mus·vs·Ls/Ds² (recovery minus friction). Further, ms is the inlet mass flow, s the ratio of vs to its value at which Δp = 0, dw the pressure drop across the outlets at the inlet, and dd is Δp. All variables are taken positive.
-/

open Real

namespace FrictionAndMomentumRecoveryInA

/-- For the linearly falling mean velocity v = vs(1 − x/Ls), the recovery and friction terms of the pressure gradient add up to v times the constant 2·ks·rhos·vs/Ls − 32·mus/Ds². -/
theorem pressure_gradient_proportional_to_local_velocity (x mus rhos Ds Ls vs ks : ℝ) (hx : 0 < x) (hmus : 0 < mus) (hrhos : 0 < rhos)
    (hDs : 0 < Ds) (hLs : 0 < Ls) (hvs : 0 < vs) (hks : 0 < ks) :
    (-ks) * rhos * deriv (fun x ↦ (vs * (1 - x / Ls)) ^ 2) x - 32 * mus * vs * (1 - x / Ls) / Ds ^ 2 = vs * (1 - x / Ls) * (2 * ks * rhos * vs / Ls - 32 * mus / Ds ^ 2) := by
  have hder : HasDerivAt (fun x ↦ (vs * (1 - x / Ls)) ^ 2) _ x :=
    ((((hasDerivAt_id' _).div_const Ls).const_sub 1).const_mul vs).fun_pow 2
  rw [hder.deriv]
  ring

/-- The total recovery minus the total friction loss equals ks·rhos·vs²·(1 − Ls/L*), with the balance length L* = Ds·ks·Re₀/16 and the inlet Reynolds number Re₀ = rhos·vs·Ds/mus. -/
theorem end_pressure_difference_in_terms_of_balance_length (mus rhos Ds Ls vs ks : ℝ) (hmus : 0 < mus) (hrhos : 0 < rhos) (hDs : 0 < Ds)
    (hLs : 0 < Ls) (hvs : 0 < vs) (hks : 0 < ks) :
    ks * rhos * vs ^ 2 - 16 * mus * vs * Ls / Ds ^ 2 = ks * rhos * vs ^ 2 * (1 - Ls / (Ds * ks * (rhos * vs * Ds / mus) / 16)) := by
  field_simp

/-- With the inlet velocity written as 4·ms/(rhos·π·Ds²), the balance length Ds·ks·Re₀/16 equals ks·ms/(4π·mus), which contains neither the diameter nor the density. -/
theorem balance_length_in_terms_of_mass_flow (mus rhos Ds ks ms : ℝ) (hmus : 0 < mus) (hrhos : 0 < rhos) (hDs : 0 < Ds) (hks : 0 < ks)
    (hms : 0 < ms) :
    Ds * ks * (rhos * (4 * ms / (rhos * π * Ds ^ 2)) * Ds / mus) / 16 = ks * ms / (4 * π * mus) := by
  field_simp
  ring

/-- With the inlet velocity written as 4·ms/(rhos·π·Ds²), the total recovery minus the total friction loss equals 16·ms·(ks·ms − 4π·mus·Ls)/(π²·rhos·Ds⁴). -/
theorem end_pressure_difference_in_terms_of_mass_flow (mus rhos Ds Ls ks ms : ℝ) (hmus : 0 < mus) (hrhos : 0 < rhos) (hDs : 0 < Ds)
    (hLs : 0 < Ls) (hks : 0 < ks) (hms : 0 < ms) :
    ks * rhos * (4 * ms / (rhos * π * Ds ^ 2)) ^ 2 - 16 * mus * (4 * ms / (rhos * π * Ds ^ 2)) * Ls / Ds ^ 2 = 16 * ms * (ks * ms - 4 * π * mus * Ls) / (π ^ 2 * rhos * Ds ^ 4) := by
  field_simp
  ring

/-- When the inlet velocity is s times the balance velocity v* = 16·mus·Ls/(ks·rhos·Ds²), the total recovery minus the total friction loss equals ks·rhos·(v*)²·s·(s − 1). -/
theorem end_pressure_difference_at_multiple_of_balance_velocity (mus rhos Ds Ls ks s : ℝ) (hmus : 0 < mus) (hrhos : 0 < rhos) (hDs : 0 < Ds)
    (hLs : 0 < Ls) (hks : 0 < ks) (hs : 0 < s) :
    ks * rhos * (s * 16 * mus * Ls / (ks * rhos * Ds ^ 2)) ^ 2 - 16 * mus * (s * 16 * mus * Ls / (ks * rhos * Ds ^ 2)) * Ls / Ds ^ 2 = ks * rhos * (16 * mus * Ls / (ks * rhos * Ds ^ 2)) ^ 2 * s * (s - 1) := by
  field_simp

/-- For the same withdrawal qs at both ends and a closed-end pressure that exceeds the inlet pressure by dd > 0, the ratio of the outlet conductance per unit length at the closed end, qs/(dw + dd), to that at the inlet, qs/dw, is dw/(dw + dd). -/
theorem outlet_conductance_ratio_for_uniform_withdrawal (qs dw dd : ℝ) (hqs : 0 < qs) (hdw : 0 < dw) (hdd : 0 < dd) :
    qs / (dw + dd) / (qs / dw) = dw / (dw + dd) := by
  field_simp

end FrictionAndMomentumRecoveryInA
